import Mathlib

/-!
# Leakage of third-order distortion into fitted magnification

Along an exposure slit −a ≤ x ≤ a, with x measured from the centre and half-width a > 0, image points are displaced by d(x) = T0 + M0·x + k·x³. Here T0 is a translation, M0 = d′(0) is the local magnification error at the slit centre, and k is the coefficient of the cubic distortion. A straight line is fitted to d by unweighted least squares, with dense, uniform samples and no reading error. The following results of this fit are taken as given. Over the full slit, the fitted slope (the fitted magnification error) is M(a) = M0 + 3ka²/5, and the remainder after subtracting the line is r(x) = k(x³ − 3a²x/5). A fit restricted to |x| ≤ b, with half-width b > 0, has the slope M(b) = M0 + 3kb²/5.
-/

open Real

namespace LeakageOfThirdOrderDistortionInto

/-- At x = a/√5, the remainder r(x) = k(x³ − 3a²x/5) equals −2ka³/(5√5). -/
theorem remainder_at_half_width_over_sqrt_five (k a : ℝ) (ha : 0 < a) :
    k * ((a / √5) ^ 3 - 3 * a ^ 2 * (a / √5) / 5) = (-2) * k * a ^ 3 / (5 * √5) := by
  field_simp
  rw [Real.sq_sqrt (by positivity)]
  ring

/-- For the fitted slopes M(a) = M0 + 3ka²/5 and M(b) = M0 + 3kb²/5, the combination a²·M(b) − b²·M(a) equals M0·(a² − b²), in which the cubic coefficient k no longer appears. -/
theorem two_width_combination_eliminates_cubic_coefficient (k M0 a b : ℝ) (ha : 0 < a) (hb : 0 < b) :
    a ^ 2 * (M0 + 3 * k * b ^ 2 / 5) - b ^ 2 * (M0 + 3 * k * a ^ 2 / 5) = M0 * (a ^ 2 - b ^ 2) := by
  ring

end LeakageOfThirdOrderDistortionInto
